import Mathlib

/-!
# Temperature derivatives of the free energy of a neutral point defect in silicon

Dilute, non-interacting neutral vacancies in silicon are considered at fixed pressure. Here t is the absolute temperature and kk is Boltzmann's constant.

In the first theorem, a vacancy has g1 internal states at the lowest level and g2 states at a free energy e1 above it, with e1 independent of t. The internal partition sum is z = g1 + g2·exp(−e1/(kk·t)), and the internal free energy is −kk·t·ln z.

In the second theorem, the heat capacity of formation cp is constant. The formation enthalpy is H_f = h0 + cp·t and the formation entropy is S_f = s0 + cp·ln t, so h0 is the enthalpy extrapolated to t = 0 and s0 is the entropy at t = 1 in the chosen unit. The formation free energy is G_f = H_f − t·S_f. The temperature and all parameters are taken positive.
-/

open Real

namespace TemperatureDerivativesOfTheFreeEnergy

/-- For a defect with two internal levels, the internal entropy d(kk·t·ln z)/dt equals kk·ln z + ⟨ε⟩/t, where ⟨ε⟩ = g2·e1·exp(−e1/(kk·t))/z is the mean excitation above the lowest level. -/
theorem internal_entropy_of_two_level_defect (t e1 g1 g2 kk z : ℝ) (ht : 0 < t) (he1 : 0 < e1) (hg1 : 0 < g1) (hg2 : 0 < g2)
    (hkk : 0 < kk) (ez : z = g1 + g2 * exp ((-e1) / (kk * t))) :
    deriv (fun t ↦ kk * t * log (g1 + g2 * exp ((-e1) / (kk * t)))) t = kk * log z + g2 * e1 * exp ((-e1) / (kk * t)) / (z * t) := by
  subst ez
  have hder : HasDerivAt (fun t ↦ kk * t * log (g1 + g2 * exp ((-e1) / (kk * t)))) _ t :=
    ((hasDerivAt_id' _).const_mul kk).fun_mul (((((hasDerivAt_const _ (-e1)).fun_div ((hasDerivAt_id' _).const_mul kk) (by positivity)).exp.const_mul g2).const_add g1).log (by positivity))
  rw [hder.deriv]
  field_simp
  ring

/-- With formation enthalpy H_f = h0 + cp·t and formation entropy S_f = s0 + cp·ln t, the derivative of G_f/t with respect to the temperature t equals −H_f/t². -/
theorem gibbs_helmholtz_for_constant_formation_heat_capacity (t h0 s0 cp : ℝ) (ht : 0 < t) (hh0 : 0 < h0) (hs0 : 0 < s0) (hcp : 0 < cp) :
    deriv (fun t ↦ (h0 + cp * t - t * (s0 + cp * log t)) / t) t = (-(h0 + cp * t)) / t ^ 2 := by
  have hder : HasDerivAt (fun t ↦ (h0 + cp * t - t * (s0 + cp * log t)) / t) _ t :=
    ((((hasDerivAt_id' _).const_mul cp).const_add h0).fun_sub ((hasDerivAt_id' _).fun_mul ((((hasDerivAt_id' _).log (by positivity)).const_mul cp).const_add s0))).fun_div (hasDerivAt_id' _) (by positivity)
  rw [hder.deriv]
  field_simp
  ring

end TemperatureDerivativesOfTheFreeEnergy
